import Mathlib

/-!
# Fine-structure intervals of a p² configuration in intermediate coupling

Two equivalent p electrons outside closed shells share one radial function, with no external fields or hyperfine interaction. The Hamiltonian, restricted to p², contains Coulomb repulsion and spin–orbit coupling. In the theorems, f is the repulsion parameter F₂ (1/25 of the quadrupole Slater integral), z is the spin–orbit parameter ζ, and x = ζ/F₂. Energies are counted from the monopole Slater integral.

E₀, E₁, E₂ are the lowest levels with total angular momentum J = 0, 1, 2. Their closed forms are taken as given; e0m, e1, e2m are these energies divided by F₂. The square roots in them are S0 = √((15 + x)² + 8x²) and S2 = √((6 − x/2)² + 2x²). The intervals E₁ − E₀ and E₂ − E₁, divided by F₂, are d1 and d2. The singlet weights in E₀ and E₂ are w₀ = (1 − (15 + x)/S0)/2 and w₂ = (1 − (6 − x/2)/S2)/2.
-/

open Real

namespace FineStructureIntervalsOfAP

/-- For x > 0 and in units of F₂, the J = 1 level −5 − x/2 minus the lower J = 0 level (5 − x − S0)/2 equals (S0 − 15)/2. -/
theorem lower_interval_closed_form (x S0 d1 e0m e1 : ℝ) (hx : 0 < x) (eS0 : S0 = √((15 + x) ^ 2 + 8 * x ^ 2))
    (ed1 : d1 = (S0 - 15) / 2) (ee0m : e0m = (5 - x - S0) / 2) (ee1 : e1 = (-5) - x / 2) :
    e1 - e0m = d1 := by
  subst ee1 ee0m ed1 eS0
  ring

/-- For x > 0 and in units of F₂, the lower J = 2 level (−4 + x/2 − S2)/2 minus the J = 1 level −5 − x/2 equals (6 + 3x/2 − S2)/2. -/
theorem upper_interval_closed_form (x S2 d2 e1 e2m : ℝ) (hx : 0 < x) (eS2 : S2 = √((6 - x / 2) ^ 2 + 2 * x ^ 2))
    (ed2 : d2 = (6 + 3 * x / 2 - S2) / 2) (ee1 : e1 = (-5) - x / 2)
    (ee2m : e2m = ((-4) + x / 2 - S2) / 2) :
    e2m - e1 = d2 := by
  subst ee2m ee1 ed2 eS2
  ring

/-- For x > 0, the square root S2 in the J = 2 energies satisfies S2² = (3x/2 − 2)² + 32. -/
theorem j2_root_squared_completed_square (x S2 : ℝ) (hx : 0 < x) (eS2 : S2 = √((6 - x / 2) ^ 2 + 2 * x ^ 2)) :
    S2 ^ 2 = (3 * x / 2 - 2) ^ 2 + 32 := by
  subst eS2
  rw [Real.sq_sqrt (by positivity)]
  ring

/-- For positive F₂ and ζ, the derivative of the lower J = 0 level E₀ with respect to F₂ at fixed ζ is −5 + 15w₀, where w₀ is the expression for its singlet weight. -/
theorem j0_level_derivative_in_repulsion (f z : ℝ) (hf : 0 < f) (hz : 0 < z) :
    deriv (fun f ↦ f * ((5 - z / f - √((15 + z / f) ^ 2 + 8 * (z / f) ^ 2)) / 2)) f = (-5) + 15 * ((1 - (15 + z / f) / √((15 + z / f) ^ 2 + 8 * (z / f) ^ 2)) / 2) := by
  have hder : HasDerivAt (fun f ↦ f * ((5 - z / f - √((15 + z / f) ^ 2 + 8 * (z / f) ^ 2)) / 2)) _ f :=
    (hasDerivAt_id' _).fun_mul (((((hasDerivAt_const _ z).fun_div (hasDerivAt_id' _) (by positivity)).const_sub 5).fun_sub ((((((hasDerivAt_const _ z).fun_div (hasDerivAt_id' _) (by positivity)).const_add 15).fun_pow 2).fun_add ((((hasDerivAt_const _ z).fun_div (hasDerivAt_id' _) (by positivity)).fun_pow 2).const_mul 8)).sqrt (by positivity))).div_const 2)
  rw [hder.deriv]
  grind

/-- For positive F₂ and ζ and nonzero S2, the derivative of the lower J = 2 level E₂ with respect to F₂ at fixed ζ is −5 + 6w₂, where w₂ is the expression for its singlet weight. -/
theorem j2_level_derivative_in_repulsion (f z : ℝ) (hf : 0 < f) (hz : 0 < z) (hne : √((6 - z / f / 2) ^ 2 + 2 * (z / f) ^ 2) ≠ 0) :
    deriv (fun f ↦ f * (((-4) + z / f / 2 - √((6 - z / f / 2) ^ 2 + 2 * (z / f) ^ 2)) / 2)) f = (-5) + 6 * ((1 - (6 - z / f / 2) / √((6 - z / f / 2) ^ 2 + 2 * (z / f) ^ 2)) / 2) := by
  have hder : HasDerivAt (fun f ↦ f * (((-4) + z / f / 2 - √((6 - z / f / 2) ^ 2 + 2 * (z / f) ^ 2)) / 2)) _ f :=
    (hasDerivAt_id' _).fun_mul ((((((hasDerivAt_const _ z).fun_div (hasDerivAt_id' _) (by positivity)).div_const 2).const_add (-4)).fun_sub (((((((hasDerivAt_const _ z).fun_div (hasDerivAt_id' _) (by positivity)).div_const 2).const_sub 6).fun_pow 2).fun_add ((((hasDerivAt_const _ z).fun_div (hasDerivAt_id' _) (by positivity)).fun_pow 2).const_mul 2)).sqrt (by positivity))).div_const 2)
  rw [hder.deriv]
  grind

end FineStructureIntervalsOfAP
